import Mathlib

/-!
# Stationary weights of one-step processes: a Glauber cluster and the Fokker–Planck truncation

A Curie–Weiss cluster of Om Ising spins flips at Glauber rates. With x the fraction of up spins, y = 2x−1 is the magnetisation per spin; k and bb are coupling and field divided by k_BT, and uS = k·y+bb. A configuration's Boltzmann factor is exp(Om·(k·y²/2+bb·y)). The rates for raising and lowering the number of up spins are Om·gS+g₁ and Om·rS+r₁, up to O(1/Om). The corrections contribute g₁/gS−r₁/rS = −2k·tanh(uS) to the x-derivative of the logarithm of the stationary distribution's prefactor.

The last two theorems concern the Fokker–Planck truncation of a one-step process of size Om with scaled state w, in the special case where the rates divided by Om are g = a (upward, constant) and r = w (downward). pF is the unnormalised density, with current (g−r)·pF−∂[(g+r)·pF]/∂w/(2·Om).

The variables y, Om, k, bb, a, w are assumed positive.
-/

open Real

namespace StationaryWeightsOfOneStepProcesses

/-- Raising one spin, which takes the magnetisation from y to y + 2/Om, multiplies the Boltzmann factor of a configuration by exp(2(uS + k/Om)). -/
theorem boltzmann_factor_ratio_for_raising_one_spin (y Om k bb uS : ℝ) (hy : 0 < y) (hOm : 0 < Om) (hk : 0 < k) (hbb : 0 < bb)
    (euS : uS = k * y + bb) :
    exp (Om * (k * (y + 2 / Om) ^ 2 / 2 + bb * (y + 2 / Om) - k * y ^ 2 / 2 - bb * y)) = exp (2 * (uS + k / Om)) := by
  subst euS
  field_simp
  ring

/-- For the leading-order Glauber rates gS = (1 − y)(1 + tanh uS)/4 and rS = (1 + y)(1 − tanh uS)/4, the drift gS − rS equals (tanh uS − y)/2. -/
theorem glauber_drift_eq_half_tanh_sub_magnetisation (y k bb uS gS rS : ℝ) (hy : 0 < y) (hk : 0 < k) (hbb : 0 < bb) (euS : uS = k * y + bb)
    (egS : gS = (1 - y) * (1 + tanh uS) / 4) (erS : rS = (1 + y) * (1 - tanh uS) / 4) :
    gS - rS = (tanh uS - y) / 2 := by
  subst erS egS euS
  ring

/-- Twice the derivative of −ln cosh(k·y + bb) with respect to y, which is its derivative with respect to the fraction x of up spins, equals −2k·tanh uS. -/
theorem neg_log_cosh_is_antiderivative_of_rate_correction (y k bb uS : ℝ) (hy : 0 < y) (hk : 0 < k) (hbb : 0 < bb) (euS : uS = k * y + bb) :
    2 * deriv (fun y ↦ -log (cosh (k * y + bb))) y = (-2) * k * tanh uS := by
  subst euS
  have hder : HasDerivAt (fun y ↦ -log (cosh (k * y + bb))) _ y :=
    ((((hasDerivAt_id' _).const_mul k).add_const bb).cosh.log (by positivity)).fun_neg
  rw [hder.deriv]
  rw [Real.tanh_eq_sinh_div_cosh]
  field_simp

/-- The derivative of 4a·ln(a + w) − 2w with respect to w is 2(a − w)/(a + w). This is the integrand 2(g − r)/(g + r) of the Fokker–Planck exponent for g = a and r = w. -/
theorem fokker_planck_exponent_derivative_for_constant_up_linear_down_rates (a w : ℝ) (ha : 0 < a) (hw : 0 < w) :
    deriv (fun w ↦ 4 * a * log (a + w) - 2 * w) w = 2 * (a - w) / (a + w) := by
  have hder : HasDerivAt (fun w ↦ 4 * a * log (a + w) - 2 * w) _ w :=
    ((((hasDerivAt_id' _).const_add a).log (by positivity)).const_mul (4 * a)).fun_sub ((hasDerivAt_id' _).const_mul 2)
  rw [hder.deriv]
  field_simp
  ring

/-- For pF = exp(Om·(4a·ln(a + w) − 2w))/(a + w), the derivative of (a + w)·pF with respect to w, divided by 2·Om·pF, equals the drift a − w. This is the condition of zero Fokker–Planck current for g = a and r = w. -/
theorem fokker_planck_zero_current_for_constant_up_linear_down_rates (Om a w pF : ℝ) (hOm : 0 < Om) (ha : 0 < a) (hw : 0 < w)
    (epF : pF = exp (Om * (4 * a * log (a + w) - 2 * w)) / (a + w)) :
    deriv (fun w ↦ (a + w) * (exp (Om * (4 * a * log (a + w) - 2 * w)) / (a + w))) w / (2 * Om * pF) = a - w := by
  subst epF
  have hder : HasDerivAt (fun w ↦ (a + w) * (exp (Om * (4 * a * log (a + w) - 2 * w)) / (a + w))) _ w :=
    ((hasDerivAt_id' _).const_add a).fun_mul (((((((hasDerivAt_id' _).const_add a).log (by positivity)).const_mul (4 * a)).fun_sub ((hasDerivAt_id' _).const_mul 2)).const_mul Om).exp.fun_div ((hasDerivAt_id' _).const_add a) (by positivity))
  rw [hder.deriv]
  field_simp
  ring

end StationaryWeightsOfOneStepProcesses
